import Mathlib

/-!
# Ammonia nitridation of an oxide: hydrogen balance and elastic energy of a strained nitride film

An oxide is converted to a nitride by MOₓ + y NH₃ + z H₂ = MN_y + x H₂O, where x and y count oxygen and nitrogen atoms per metal atom; negative z makes hydrogen a product.

The nitride is a flat, linearly elastic hexagonal film with its c axis normal to the surface. The rigid oxide imposes principal in-plane strains ε₁ = eb + dl and ε₂ = eb − dl, so eb is their mean and dl half their difference. The normal strain is e3; shear strains are zero. The Voigt elastic constants C₁₁, C₁₂, C₁₃, C₃₃ are written k11, k12, k13, k33 and taken to be positive. The elastic energy per unit unstrained volume is

u = k11(ε₁² + ε₂²)/2 + k12·ε₁ε₂ + 2·k13·eb·e3 + k33·e3²/2.

The outer surface bears only the gas pressure, so e3 takes the value minimising u.
-/

open Real

namespace AmmoniaNitridationOfAnOxideHydrogen

/-- With z = x − 3y/2, the 3y + 2z hydrogen atoms in y NH₃ and z H₂ equal the 2x hydrogen atoms in x H₂O. -/
theorem nitridation_hydrogen_balance (x y z : ℝ) (hx : 0 < x) (hy : 0 < y) (ez : z = x - 3 * y / 2) :
    3 * y + 2 * z = 2 * x := by
  subst ez
  ring

/-- At fixed in-plane strains, the derivative of the elastic energy density u with respect to the normal strain e3 is k33·(e3 + 2·k13·eb/k33). -/
theorem elastic_energy_derivative_in_normal_strain (k11 k12 k13 k33 eb dl e3 : ℝ) (hk11 : 0 < k11) (hk12 : 0 < k12) (hk13 : 0 < k13)
    (hk33 : 0 < k33) :
    deriv (fun e3 ↦ k11 * ((eb + dl) ^ 2 + (eb - dl) ^ 2) / 2 + k12 * (eb + dl) * (eb - dl) + k13 * 2 * eb * e3 + k33 * e3 ^ 2 / 2) e3 = k33 * (e3 + 2 * k13 * eb / k33) := by
  have hder : HasDerivAt (fun e3 ↦ k11 * ((eb + dl) ^ 2 + (eb - dl) ^ 2) / 2 + k12 * (eb + dl) * (eb - dl) + k13 * 2 * eb * e3 + k33 * e3 ^ 2 / 2) _ e3 :=
    (((hasDerivAt_id' _).const_mul (k13 * 2 * eb)).const_add (k11 * ((eb + dl) ^ 2 + (eb - dl) ^ 2) / 2 + k12 * (eb + dl) * (eb - dl))).fun_add ((((hasDerivAt_id' _).fun_pow 2).const_mul k33).div_const 2)
  rw [hder.deriv]
  field_simp
  ring

/-- At the normal strain e3 = −2·k13·eb/k33, the elastic energy density u equals Y·eb² + (k11 − k12)·dl², where Y = k11 + k12 − 2·k13²/k33 is the biaxial modulus. -/
theorem elastic_energy_at_relaxed_normal_strain (k11 k12 k13 k33 eb dl : ℝ) (hk11 : 0 < k11) (hk12 : 0 < k12) (hk13 : 0 < k13)
    (hk33 : 0 < k33) :
    k11 * ((eb + dl) ^ 2 + (eb - dl) ^ 2) / 2 + k12 * (eb + dl) * (eb - dl) + k13 * 2 * eb * ((-2) * k13 * eb / k33) + k33 * ((-2) * k13 * eb / k33) ^ 2 / 2 = (k11 + k12 - 2 * k13 ^ 2 / k33) * eb ^ 2 + (k11 - k12) * dl ^ 2 := by
  field_simp
  ring

end AmmoniaNitridationOfAnOxideHydrogen
